import Mathlib

/-!
# Lindhard function: pair transitions and the upper pair edge

A degenerate electron gas at zero temperature fills a Fermi sphere in one isotropic parabolic band of mass m. Its dielectric response at wavevector q is described in the random-phase approximation by the Lindhard function, an integral over the initial electron velocities. k_F is the Fermi wavevector and v_F = ħk_F/m the Fermi velocity.

In the first theorem, w is the angular frequency ω of the response, a = ħq²/(2m), and b is q times the magnitude of the initial velocity component along the wavevector. In the second, z = q/(2k_F), and s is the signed initial velocity component along the wavevector, divided by v_F. Frequencies there are in units of v_F q, so that ħq²/(2m) becomes z and the highest frequency of a single electron–hole pair becomes 1 + z.
-/

open Real

namespace LindhardFunctionPairTransitionsAndThe

/-- The Lindhard terms of two electrons with opposite velocity components along the wavevector add up to two oscillator terms. These have transition frequencies a + b and a − b, with signed strengths (a + b)/a and (a − b)/a. -/
theorem lindhard_opposite_velocities_eq_sum_of_pair_transitions (w a b : ℝ) (hw : 0 < w) (ha : 0 < a) (hb : 0 < b) (hne : (w - b) ^ 2 - a ^ 2 ≠ 0)
    (hne1 : (w + b) ^ 2 - a ^ 2 ≠ 0) (hne2 : w ^ 2 - (a + b) ^ 2 ≠ 0)
    (hne3 : w ^ 2 - (a - b) ^ 2 ≠ 0) :
    1 / ((w - b) ^ 2 - a ^ 2) + 1 / ((w + b) ^ 2 - a ^ 2) = (a + b) / a / (w ^ 2 - (a + b) ^ 2) + (a - b) / a / (w ^ 2 - (a - b) ^ 2) := by
  field_simp
  ring

/-- At the highest single-pair frequency, the Lindhard integrand with the Fermi-sphere weight 1 − s², taken without its constant prefactor, equals (1 + s)/(1 − s + 2z). -/
theorem lindhard_integrand_at_upper_pair_edge (z s : ℝ) (hz : 0 < z) (hne : (1 + z - s) ^ 2 - z ^ 2 ≠ 0) (hne1 : 1 - s + 2 * z ≠ 0) :
    (1 - s ^ 2) / ((1 + z - s) ^ 2 - z ^ 2) = (1 + s) / (1 - s + 2 * z) := by
  grind

end LindhardFunctionPairTransitionsAndThe
